import Mathlib

/-!
# Dielectric relaxation at fixed charge and in a spherical cavity

A linear, local, non-conducting liquid lies between plates. It is unpolarised when a fixed charge is put on them at time zero; D0 is the constant displacement afterwards and Po the slow part of the polarisation at time t. The relative permittivity is ei at high frequency. A single Debye dispersion adds strength g1 with relaxation time td; two dispersions have strengths g1, g2 and times s1, s2, with static permittivity es. A trial decay time at fixed displacement is u. For one dispersion, epsL is the permittivity as a function of the Laplace variable z, which replaces iω. The reaction field of a point dipole at the centre of an empty spherical cavity in the liquid is proportional to 2(epsL − 1)/(2 epsL + 1), and tcav is the relaxation time in that geometry.
-/

open Real

namespace DielectricRelaxationAtFixedChargeAnd

/-- For one dispersion, the slow polarisation that rises exponentially from zero with time constant ei·td/(ei + g1) satisfies the Debye relaxation equation at constant displacement. -/
theorem slow_polarisation_satisfies_debye_equation_at_fixed_displacement (ei g1 t D0 td Po : ℝ) (hei : 0 < ei) (hg1 : 0 < g1) (ht : 0 < t) (hD0 : 0 < D0)
    (htd : 0 < td)
    (ePo : Po = D0 * g1 / (ei + g1) * (1 - exp ((-t) * (ei + g1) / (ei * td)))) :
    td * deriv (fun t ↦ D0 * g1 / (ei + g1) * (1 - exp ((-t) * (ei + g1) / (ei * td)))) t = (-Po) + g1 * (D0 - Po) / ei := by
  subst ePo
  have hder : HasDerivAt (fun t ↦ D0 * g1 / (ei + g1) * (1 - exp ((-t) * (ei + g1) / (ei * td)))) _ t :=
    ((((hasDerivAt_id' _).fun_neg.mul_const (ei + g1)).div_const (ei * td)).exp.const_sub 1).const_mul (D0 * g1 / (ei + g1))
  rw [hder.deriv]
  field_simp
  ring

/-- Multiplying the left side of the decay-time condition for two dispersions by (u − s1)(u − s2) gives a quadratic polynomial in u, with leading coefficient es and constant term ei·s1·s2. -/
theorem two_dispersion_decay_condition_cleared_of_denominators (ei g1 g2 s1 s2 u es : ℝ) (hei : 0 < ei) (hg1 : 0 < g1) (hg2 : 0 < g2) (hs1 : 0 < s1)
    (hs2 : 0 < s2) (hu : 0 < u) (hne : u - s1 ≠ 0) (hne1 : u - s2 ≠ 0)
    (ees : es = ei + g1 + g2) :
    (ei + g1 * u / (u - s1) + g2 * u / (u - s2)) * (u - s1) * (u - s2) = es * u ^ 2 - (ei * (s1 + s2) + g1 * s2 + g2 * s1) * u + ei * s1 * s2 := by
  subst ees
  field_simp
  ring

/-- For a liquid with one Debye dispersion, the reaction field factor 2(epsL − 1)/(2 epsL + 1) equals 1 − 3/(2 epsL + 1). -/
theorem reaction_field_factor_eq_one_sub_three_div (ei g1 td z epsL : ℝ) (hei : 0 < ei) (hg1 : 0 < g1) (htd : 0 < td) (hz : 0 < z)
    (eepsL : epsL = ei + g1 / (1 + z * td)) :
    2 * (epsL - 1) / (2 * epsL + 1) = 1 - 3 / (2 * epsL + 1) := by
  subst eepsL
  field_simp
  ring

/-- For one Debye dispersion, 3/(2 epsL + 1) equals its static value plus a single relaxation term in z. The time in that term is tcav = (2 ei + 1)·td/(2(ei + g1) + 1). -/
theorem cavity_response_has_single_relaxation_time (ei g1 td z epsL tcav : ℝ) (hei : 0 < ei) (hg1 : 0 < g1) (htd : 0 < td) (hz : 0 < z)
    (eepsL : epsL = ei + g1 / (1 + z * td))
    (etcav : tcav = (2 * ei + 1) * td / (2 * (ei + g1) + 1)) :
    3 / (2 * epsL + 1) = 3 / (2 * (ei + g1) + 1) + (3 / (2 * ei + 1) - 3 / (2 * (ei + g1) + 1)) * z * tcav / (1 + z * tcav) := by
  subst etcav eepsL
  field_simp
  ring

end DielectricRelaxationAtFixedChargeAnd
